import Mathlib

/-!
# Matrix storage in the block stage of the blocked linear method

The linear method optimises a trial wavefunction with Ps parameters through an eigenvalue problem of dimension Ps + 1, storing (Ps + 1)² matrix entries. The blocked variant divides the parameters into ns equal blocks, each of which nominates Ns directions for use by all the other blocks. A block's eigenproblem spans the present wavefunction, the block's own Ps/ns parameter derivatives and the (ns − 1)·Ns directions nominated by the others. One dense square matrix is counted per eigenproblem, and all block matrices are held at once, so the block stage stores

M = ns·(1 + Ps/ns + (ns − 1)·Ns)²

entries. The number of parameters Ps, the number of blocks ns and the number of nominated directions per block Ns are treated as positive real numbers.
-/

open Real

namespace MatrixStorageInTheBlockStage

/-- At fixed Ps and Ns, the derivative of the block-stage storage M with respect to the number of blocks ns equals the block dimension 1 + Ps/ns + (ns − 1)·Ns times (3·Ns·ns² − (Ns − 1)·ns − Ps)/ns. -/
theorem block_storage_derivative_in_number_of_blocks (Ps Ns ns : ℝ) (hPs : 0 < Ps) (hNs : 0 < Ns) (hns : 0 < ns) :
    deriv (fun ns ↦ ns * (1 + Ps / ns + (ns - 1) * Ns) ^ 2) ns = (1 + Ps / ns + (ns - 1) * Ns) * (3 * Ns * ns ^ 2 - (Ns - 1) * ns - Ps) / ns := by
  have hder : HasDerivAt (fun ns ↦ ns * (1 + Ps / ns + (ns - 1) * Ns) ^ 2) _ ns :=
    (hasDerivAt_id' _).fun_mul (((((hasDerivAt_const _ Ps).fun_div (hasDerivAt_id' _) (by positivity)).const_add 1).fun_add (((hasDerivAt_id' _).sub_const 1).mul_const Ns)).fun_pow 2)
  rw [hder.deriv]
  grind

/-- When the number of parameters is Ps = √ns + ns·(1 + √ns)·Ns, the block-stage storage M equals the storage (Ps + 1)² of the unblocked method. -/
theorem block_storage_equals_unblocked_storage_at_threshold (Ns ns : ℝ) (hNs : 0 < Ns) (hns : 0 < ns) :
    ns * (1 + (√ns + ns * (1 + √ns) * Ns) / ns + (ns - 1) * Ns) ^ 2 = (1 + √ns + ns * (1 + √ns) * Ns) ^ 2 := by
  grind

end MatrixStorageInTheBlockStage
